import Mathlib

/-!
# Hydrogen in a static electric field: the first-order term of the logarithmic derivative

A ground-state hydrogen atom lies in a weak static field F along z (atomic units). With energy −k²/2, g = F/k³ and the scaled parabolic coordinate y = k(r − z), the wave function's factor u(y) along the escape direction obeys

u″ + u′/y + (b/y − 1/4 + gy/4)u = 0,

with separation constant b = 1/2 + O(g). Its logarithmic derivative is expanded at fixed ζ = gy as u′/u = L0 + g·L1 + …. At order g, the resulting Riccati equation reads

dL0/dζ + (L0 + 1/2)/ζ = −2·L0·L1.

The variable sv is √(1 − ζ), taken positive. Thus ζ = 1 − sv², and the derivative with respect to ζ is minus the derivative with respect to sv, divided by 2·sv. In the theorems, deriv differentiates with respect to sv, and the explicit forms of L0 and L1 are hypotheses.
-/

open Real

namespace HydrogenInAStaticElectricField

/-- For sv > 0 and ζ = 1 − sv² ≠ 0, the terms L0 = −sv/2 and L1 = 1/(4·sv²) + 1/(2·sv·(1 + sv)) satisfy the order-g equation dL0/dζ + (L0 + 1/2)/ζ = −2·L0·L1. -/
theorem log_derivative_terms_satisfy_first_order_riccati (sv L0 L1 : ℝ) (hsv : 0 < sv) (hne : 1 - sv ^ 2 ≠ 0) (eL0 : L0 = (-sv) / 2)
    (eL1 : L1 = 1 / (4 * sv ^ 2) + 1 / (2 * sv * (1 + sv))) :
    (-deriv (fun sv ↦ (-sv) / 2) sv) / (2 * sv) + (L0 + 1 / 2) / (1 - sv ^ 2) = (-2) * L0 * L1 := by
  subst eL1 eL0
  have hder : HasDerivAt (fun sv ↦ (-sv) / 2) _ sv :=
    (hasDerivAt_id' _).fun_neg.div_const 2
  rw [hder.deriv]
  field_simp
  ring

/-- For sv > 0, the derivative of −(ln sv)/2 − ln((1 + sv)/2) with respect to ζ equals the first-order term L1 = 1/(4·sv²) + 1/(2·sv·(1 + sv)). -/
theorem antiderivative_of_first_order_log_derivative_term (sv L1 : ℝ) (hsv : 0 < sv) (eL1 : L1 = 1 / (4 * sv ^ 2) + 1 / (2 * sv * (1 + sv))) :
    (-deriv (fun sv ↦ (-log sv) / 2 - log ((1 + sv) / 2)) sv) / (2 * sv) = L1 := by
  subst eL1
  have hder : HasDerivAt (fun sv ↦ (-log sv) / 2 - log ((1 + sv) / 2)) _ sv :=
    (((hasDerivAt_id' _).log (by positivity)).fun_neg.div_const 2).fun_sub ((((hasDerivAt_id' _).const_add 1).div_const 2).log (by positivity))
  rw [hder.deriv]
  field_simp
  ring

end HydrogenInAStaticElectricField
